import Mathlib

/-!
# Nordheim alloy resistivity of Mo₁₋ₓWₓSi₂

In Mo₁₋ₓWₓSi₂, each metal site independently holds W with probability x. Carriers of mass m in a parabolic band with Fermi wavenumber k scatter elastically; hb is ħ, el the elementary charge. Om is the volume per metal site, and the W-minus-Mo contact potential has volume integral U·Om. dosg is the Fermi-level density of states per spin and volume.

In the Born approximation, disorder adds the resistivity Csym·x(1−x), where Csym = 3π·m²·Om·U²/(hb³·el²·k²). Repeated scattering at one W atom, with a purely imaginary local Green function, replaces U by U/(1 + i·etsym), where etsym = m·k·Om·U/(2π·hb²). The initial slope of the added resistivity in x then becomes Csym/(1 + etsym²).

A background resistivity runs linearly from pA at x = 0 to pB at x = 1. Cth = (√pA + √pB)² is the threshold value of Csym for disorder to exceed this background at some composition.
-/

open Real

namespace NordheimAlloyResistivityOfMoW

/-- A site occupation that is 0 (Mo) with probability 1−x and 1 (W) with probability x has variance x(1−x) about its mean x. -/
theorem site_occupation_variance (x : ℝ) (hx : 0 < x) :
    (1 - x) * (0 - x) ^ 2 + x * (1 - x) ^ 2 = x * (1 - x) := by
  ring

/-- For the band E(k) = hb²·k²/(2m), the density of states per spin and volume, 4πk²/((2π)³·dE/dk), equals m·k/(2π²·hb²). -/
theorem parabolic_band_density_of_states (m k hb dosg : ℝ) (hm : 0 < m) (hk : 0 < k) (hhb : 0 < hb)
    (hne : (2 * π) ^ 3 * deriv (fun k ↦ hb ^ 2 * k ^ 2 / (2 * m)) k ≠ 0)
    (edosg : dosg = 4 * π * k ^ 2 / ((2 * π) ^ 3 * deriv (fun k ↦ hb ^ 2 * k ^ 2 / (2 * m)) k)) :
    dosg = m * k / (2 * π ^ 2 * hb ^ 2) := by
  subst edosg
  have hder : HasDerivAt (fun k ↦ hb ^ 2 * k ^ 2 / (2 * m)) _ k :=
    (((hasDerivAt_id' _).fun_pow 2).const_mul (hb ^ 2)).div_const (2 * m)
  rw [hder.deriv]
  field_simp
  ring

/-- The Born coefficient Csym equals the resistivity scale hb/(el²·k) times 3π·w·u², with the dimensionless groups w = Om·k³ and u = m·U/(hb²·k²). -/
theorem born_coefficient_in_dimensionless_groups (m k U Om hb el Csym : ℝ) (hm : 0 < m) (hk : 0 < k) (hU : 0 < U) (hOm : 0 < Om)
    (hhb : 0 < hb) (hel : 0 < el)
    (eCsym : Csym = 3 * π * m ^ 2 * Om * U ^ 2 / (hb ^ 3 * el ^ 2 * k ^ 2)) :
    3 * π * hb / (el ^ 2 * k) * (Om * k ^ 3) * (m * U / (hb ^ 2 * k ^ 2)) ^ 2 = Csym := by
  subst eCsym
  field_simp

/-- With the density of states of the parabolic band, π·Om·dosg·U equals the scattering strength etsym = m·k·Om·U/(2π·hb²). -/
theorem scattering_strength_from_density_of_states (m k U Om hb dosg etsym : ℝ) (hm : 0 < m) (hk : 0 < k) (hU : 0 < U) (hOm : 0 < Om)
    (hhb : 0 < hb) (hne : (2 * π) ^ 3 * deriv (fun k ↦ hb ^ 2 * k ^ 2 / (2 * m)) k ≠ 0)
    (edosg : dosg = 4 * π * k ^ 2 / ((2 * π) ^ 3 * deriv (fun k ↦ hb ^ 2 * k ^ 2 / (2 * m)) k))
    (eetsym : etsym = m * k * Om * U / (2 * π * hb ^ 2)) :
    π * Om * dosg * U = etsym := by
  subst eetsym edosg
  have hder : HasDerivAt (fun k ↦ hb ^ 2 * k ^ 2 / (2 * m)) _ k :=
    (((hasDerivAt_id' _).fun_pow 2).const_mul (hb ^ 2)).div_const (2 * m)
  rw [hder.deriv]
  field_simp
  ring

/-- The ratio Csym/etsym², the leading form of the initial slope for strong scattering, equals 12π³·hb/(el²·k⁴·Om), which contains neither U nor m. -/
theorem strong_scattering_slope_independent_of_potential_and_mass (m k U Om hb el Csym etsym : ℝ) (hm : 0 < m) (hk : 0 < k) (hU : 0 < U) (hOm : 0 < Om)
    (hhb : 0 < hb) (hel : 0 < el)
    (eCsym : Csym = 3 * π * m ^ 2 * Om * U ^ 2 / (hb ^ 3 * el ^ 2 * k ^ 2))
    (eetsym : etsym = m * k * Om * U / (2 * π * hb ^ 2)) :
    Csym / etsym ^ 2 = 12 * π ^ 3 * hb / (el ^ 2 * k ^ 4 * Om) := by
  subst eetsym eCsym
  field_simp
  ring

/-- The quadratic equation Cth·x(1−x) = pA + (pB − pA)·x, which equates the disorder and background resistivities at the threshold Cth = (√pA + √pB)², has zero discriminant. -/
theorem crossing_discriminant_vanishes_at_threshold (pA pB Cth : ℝ) (hpA : 0 < pA) (hpB : 0 < pB) (eCth : Cth = (√pA + √pB) ^ 2) :
    (Cth - (pB - pA)) ^ 2 - 4 * Cth * pA = 0 := by
  subst eCth
  grind

end NordheimAlloyResistivityOfMoW
